import Mathlib

/-!
# Gibbs energies of two phases at a first-order transition in a field

A body at constant stress has two phases: phase 1 is stable below the transition temperature and phase 2 above it. T is the temperature and Y the applied field, whose conjugate variable is X (in a dielectric, the electric field and the polarization along it). Energies, entropies, the heat capacity and X are taken per unit of reference volume.

In each phase X is independent of temperature and linear in Y, with the same slope chi. At zero field X is Xz in phase 2 and Xz + Dx in phase 1. The heat capacity at constant field, Cs, is constant and equal in both phases.

Tz is the transition temperature at zero field, Sz the entropy of phase 1 at Tz, and Ds the entropy of phase 2 minus that of phase 1. G1 and G2 are the Gibbs energies of the phases, set to zero at T = Tz and Y = 0, and g1 is G1 at zero field.
-/

open Real

namespace GibbsEnergiesOfTwoPhasesAt

/-- The negative temperature derivative of the Gibbs energy of phase 1 at fixed field is Sz + Cs log(T / Tz), an entropy that does not depend on the field. -/
theorem entropy_of_phase_one_from_gibbs_energy (T Tz Cs Dx Y chi Sz Xz : ℝ) (hT : 0 < T) (hTz : 0 < Tz) (hCs : 0 < Cs) (hDx : 0 < Dx)
    (hY : 0 < Y) (hchi : 0 < chi) (hSz : 0 < Sz) (hXz : 0 < Xz) :
    -deriv (fun T ↦ (-Sz) * (T - Tz) - Cs * (T * log (T / Tz) - T + Tz) - (Xz + Dx) * Y - chi * Y ^ 2 / 2) T = Sz + Cs * log (T / Tz) := by
  have hder : HasDerivAt (fun T ↦ (-Sz) * (T - Tz) - Cs * (T * log (T / Tz) - T + Tz) - (Xz + Dx) * Y - chi * Y ^ 2 / 2) _ T :=
    (((((hasDerivAt_id' _).sub_const Tz).const_mul (-Sz)).fun_sub (((((hasDerivAt_id' _).fun_mul (((hasDerivAt_id' _).div_const Tz).log (by positivity))).fun_sub (hasDerivAt_id' _)).add_const Tz).const_mul Cs)).sub_const ((Xz + Dx) * Y)).sub_const (chi * Y ^ 2 / 2)
  rw [hder.deriv]
  field_simp
  ring

/-- The Gibbs energy of phase 2 minus that of phase 1 equals the transition entropy Ds times the amount by which the transition temperature at field Y, Tz + Dx Y / Ds, exceeds the temperature T. -/
theorem gibbs_energy_difference_eq_entropy_mul_distance_from_transition (T Tz Cs Ds Dx Y chi Sz Xz g1 G1 G2 : ℝ) (hT : 0 < T) (hTz : 0 < Tz) (hCs : 0 < Cs)
    (hDs : 0 < Ds) (hDx : 0 < Dx) (hY : 0 < Y) (hchi : 0 < chi) (hSz : 0 < Sz) (hXz : 0 < Xz)
    (eg1 : g1 = (-Sz) * (T - Tz) - Cs * (T * log (T / Tz) - T + Tz))
    (eG1 : G1 = g1 - (Xz + Dx) * Y - chi * Y ^ 2 / 2)
    (eG2 : G2 = g1 - Ds * (T - Tz) - Xz * Y - chi * Y ^ 2 / 2) :
    G2 - G1 = Ds * (Tz + Dx * Y / Ds - T) := by
  subst eG2 eG1 eg1
  field_simp
  ring

end GibbsEnergiesOfTwoPhasesAt
